import Mathlib

/-!
# Precursor diffusion and filling time of a trench in atomic layer deposition

A dilute precursor diffuses through a resting carrier gas into a trench of depth Hs and fixed width bs. The gas has uniform total pressure p and thermal energy th = kT. A precursor molecule of mass ms1 loses momentum to the walls at frequency nw and to the carrier at frequency bet·p, so its diffusivity is th/(ms1·(nw + bet·p)).

The two side walls, initially bare, each take up ns molecules per unit area, irreversibly and at once on arrival, and are then inert; the bottom is inert throughout. The mouth is held at precursor density yy·p/th, with yy the precursor mole fraction. Transport is quasi-steady, and precursor stored in the gas is neglected. The filling time, after which the side walls are saturated, is then ns·Hs²·th/(bs·yy) · (1/(p·dk) + 1/bb), where dk is the Knudsen diffusivity and bb is pressure times molecular diffusivity.
-/

open Real

namespace PrecursorDiffusionAndFillingTimeOf

/-- The reciprocal of the precursor diffusivity is the sum of a wall part, the reciprocal of the Knudsen diffusivity th/(ms1·nw), and a carrier part, the pressure divided by th/(ms1·bet). -/
theorem inv_diffusivity_eq_knudsen_add_molecular (p th ms1 nw bet : ℝ) (hp : 0 < p) (hth : 0 < th) (hms1 : 0 < ms1) (hnw : 0 < nw)
    (hbet : 0 < bet) :
    1 / (th / (ms1 * (nw + bet * p))) = 1 / (th / (ms1 * nw)) + p / (th / (ms1 * bet)) := by
  field_simp

/-- At fixed precursor mole fraction and temperature, the derivative of the filling time with respect to total pressure is −ns·Hs²·th/(bs·yy·dk·p²). -/
theorem deriv_filling_time_wrt_pressure (p bs Hs ns th yy dk bb : ℝ) (hp : 0 < p) (hbs : 0 < bs) (hHs : 0 < Hs) (hns : 0 < ns)
    (hth : 0 < th) (hyy : 0 < yy) (hdk : 0 < dk) (hbb : 0 < bb) :
    deriv (fun p ↦ ns * Hs ^ 2 * th / (bs * yy) * (1 / (p * dk) + 1 / bb)) p = (-ns) * Hs ^ 2 * th / (bs * yy * dk * p ^ 2) := by
  have hder : HasDerivAt (fun p ↦ ns * Hs ^ 2 * th / (bs * yy) * (1 / (p * dk) + 1 / bb)) _ p :=
    (((hasDerivAt_const _ 1).fun_div ((hasDerivAt_id' _).mul_const dk) (by positivity)).add_const (1 / bb)).const_mul (ns * Hs ^ 2 * th / (bs * yy))
  rw [hder.deriv]
  field_simp
  ring

end PrecursorDiffusionAndFillingTimeOf
